import Mathlib

/-!
# Kink energy of a surface step and the Ising form of the lattice-gas pair energy

A step on a crystal surface has independent kinks, each costing ε per row of depth. In equilibrium at temperature T, with κ = ε/kT and row spacing a⊥, its mean-square sideways displacement per column is b² = a⊥²/(2 sinh²(κ/2)). In the first theorem x stands for ln(b²/a⊥²), so that κ = 2 arsinh(exp(−x/2)/√2).

In the second theorem the top atomic layer is a square lattice gas. Occupied nearest neighbours attract with pair energy −ph, where ph > 0. Two neighbouring sites have occupations (1 + s1)/2 and (1 + s2)/2, with spins s1, s2 equal to +1 for a full site and −1 for an empty one. The chemical potential is −2·ph, which gives the full and empty layers equal energy. Each site's chemical-potential term is shared equally among its four neighbour pairs.
-/

open Real

namespace KinkEnergyOfASurfaceStep

/-- For x = ln(b²/a⊥²) > 0, the derivative of the reduced kink energy κ = 2 arsinh(exp(−x/2)/√2) with respect to x equals −tanh(κ/2). -/
theorem deriv_reduced_kink_energy_wrt_log_diffusivity (x : ℝ) (hx : 0 < x) :
    deriv (fun x ↦ 2 * arsinh (exp ((-x) / 2) / √2)) x = -tanh (arsinh (exp ((-x) / 2) / √2)) := by
  have hder : HasDerivAt (fun x ↦ 2 * arsinh (exp ((-x) / 2) / √2)) _ x :=
    (((hasDerivAt_id' _).fun_neg.div_const 2).exp.div_const (√2)).arsinh.const_mul 2
  rw [hder.deriv]
  simp
  ring

/-- The attraction energy of a neighbour pair plus its share of the chemical-potential terms equals the Ising pair energy J(1 − s1·s2), with coupling J = ph/4. -/
theorem lattice_gas_pair_energy_eq_ising_form (ph s1 s2 : ℝ) (hph : 0 < ph) :
    (-ph) * (1 + s1) * (1 + s2) / 4 + ph / 2 * ((1 + s1) / 2 + (1 + s2) / 2) = ph / 4 * (1 - s1 * s2) := by
  ring

end KinkEnergyOfASurfaceStep
